import Mathlib

/-!
# Surface-scattering correction to the resistance of an eroded and dished copper line

A polished copper line of width Ws is compared with a rectangular reference line of height Hs and equal width, length and bulk resistivity. Erosion lowers the top edges by Es; the top is a parabolic dish of depth ds and arc length Ss. The mean thickness is hs = Hs − Es − 2·ds/3.

Electrons form a degenerate gas with one relaxation time, bulk mean free path ls, and fraction ps reflected specularly at walls. At distance sn from a flat wall, g is the distribution's departure from equilibrium divided by its bulk value; mc is the direction cosine of the velocity along the inward normal. With ls much smaller than the width, centre thickness and dish's curvature radius, each wall acts, to first order, as a non-conducting skin of thickness dl = (3/16)(1 − ps)·ls, so resistance is inversely proportional to (area − dl·perimeter).
-/

open Real

namespace SurfaceScatteringCorrectionToTheResistance

/-- For electrons leaving the wall (mc > 0), g = 1 − (1 − ps)·exp(−sn/(ls·mc)) satisfies the steady relaxation-time Boltzmann equation ls·mc·∂g/∂sn = 1 − g. -/
theorem wall_distribution_solves_boltzmann_equation (ls sn mc ps : ℝ) (hls : 0 < ls) (hsn : 0 < sn) (hmc : 0 < mc) (hps : 0 < ps) :
    ls * mc * deriv (fun sn ↦ 1 - (1 - ps) * exp ((-sn) / (ls * mc))) sn = 1 - (1 - (1 - ps) * exp ((-sn) / (ls * mc))) := by
  have hder : HasDerivAt (fun sn ↦ 1 - (1 - ps) * exp ((-sn) / (ls * mc))) _ sn :=
    (((hasDerivAt_id' _).fun_neg.div_const (ls * mc)).exp.const_mul (1 - ps)).const_sub 1
  rw [hder.deriv]
  field_simp
  ring

/-- At the wall, sn = 0, the function g = 1 − (1 − ps)·exp(−sn/(ls·mc)) equals the specularity ps. -/
theorem wall_distribution_equals_specularity_at_wall (ls mc ps : ℝ) (hls : 0 < ls) (hmc : 0 < mc) (hps : 0 < ps) :
    1 - (1 - ps) * exp ((-0) / (ls * mc)) = ps := by
  norm_num

/-- The ratio of polished to reference resistance is taken as the inverse ratio of the effective areas, area − dl·perimeter. Its derivative with respect to dl at dl = 0 is Hs/hs times the sum of a thinning term 2(1/hs − 1/Hs), a sidewall term 4·ds/(3·Ws·hs) and a curved-top term (Ss − Ws)/(Ws·hs). -/
theorem resistance_ratio_derivative_at_zero_skin_thickness (Ws Hs hs ds Ss : ℝ) (hWs : 0 < Ws) (hHs : 0 < Hs) (hhs : 0 < hs) (hds : 0 < ds)
    (hSs : 0 < Ss) (hne : Ws * hs - 0 * (Ws + 2 * (hs + 2 * ds / 3) + Ss) ≠ 0) :
    deriv (fun dl ↦ (Ws * Hs - dl * 2 * (Ws + Hs)) / (Ws * hs - dl * (Ws + 2 * (hs + 2 * ds / 3) + Ss))) 0 = Hs / hs * (2 * (1 / hs - 1 / Hs) + 4 * ds / (3 * Ws * hs) + (Ss - Ws) / (Ws * hs)) := by
  have hder : HasDerivAt (fun dl ↦ (Ws * Hs - dl * 2 * (Ws + Hs)) / (Ws * hs - dl * (Ws + 2 * (hs + 2 * ds / 3) + Ss))) _ 0 :=
    ((((hasDerivAt_id' _).mul_const 2).mul_const (Ws + Hs)).const_sub (Ws * Hs)).fun_div (((hasDerivAt_id' _).mul_const (Ws + 2 * (hs + 2 * ds / 3) + Ss)).const_sub (Ws * hs)) (by positivity)
  rw [hder.deriv]
  field_simp
  ring

/-- For erosion without dishing, where Hs = hs + Es, the first-order scattering addition to the resistance ratio is 2·dl·(1/hs − 1/Hs)·Hs/hs. Divided by the constant-resistivity fractional increase Es/hs, it equals 2·dl/hs. -/
theorem relative_scattering_correction_for_pure_erosion (hs Es dl : ℝ) (hhs : 0 < hs) (hEs : 0 < Es) (hdl : 0 < dl) :
    2 * dl * (1 / hs - 1 / (hs + Es)) * (hs + Es) / Es = 2 * dl / hs := by
  field_simp
  ring

end SurfaceScatteringCorrectionToTheResistance
